import Mathlib

/-!
# Pinch-off of a cylindrical junctionless nanowire: planar versus coaxial oxide

A long n-type wire of radius Rs is surrounded by an uncharged oxide of thickness ts and a coaxial metal gate. The absolute permittivities are es (wire) and eo (oxide); r is the distance from the axis. At pinch-off the wire is fully depleted, with uniform donor charge density rho = qN (elementary charge times donor density). It holds λ = rho·π·Rs² per unit length, and the outward field just outside it is E_R = rho·Rs/(2·eo).

The pinch-off voltage relative to flat band is minus the sum of the semiconductor drop rho·Rs²/(4·es) and the oxide drop. In the correct coaxial treatment the oxide field falls as 1/r, giving the drop V_ox = rho·Rs²·ln(1 + ts/Rs)/(2·eo). The wrong planar treatment keeps the field at E_R throughout the oxide, giving the drop E_R·ts. These expressions are taken as given; all variables are positive.
-/

open Real

namespace PinchOffOfACylindricalJunctionless

/-- If the field wrongly keeps the value E_R up to the gate, the magnitude of the gate charge per unit length, 2π·(Rs + ts)·eo·E_R, equals the wire's charge λ times 1 + ts/Rs. -/
theorem planar_gate_charge_exceeds_wire_charge (Rs ts rho eo : ℝ) (hRs : 0 < Rs) (hts : 0 < ts) (hrho : 0 < rho) (heo : 0 < eo) :
    2 * π * (Rs + ts) * eo * (rho * Rs / (2 * eo)) = rho * π * Rs ^ 2 * (1 + ts / Rs) := by
  field_simp

/-- The charge density (eo/r)·d(r·E_R)/dr that Gauss's law assigns to a constant radial field E_R in the oxide equals rho·Rs/(2r). -/
theorem constant_radial_field_requires_fictitious_charge (r Rs rho eo : ℝ) (hr : 0 < r) (hRs : 0 < Rs) (hrho : 0 < rho) (heo : 0 < eo) :
    eo * deriv (fun r ↦ r * rho * Rs / (2 * eo)) r / r = rho * Rs / (2 * r) := by
  have hder : HasDerivAt (fun r ↦ r * rho * Rs / (2 * eo)) _ r :=
    (((hasDerivAt_id' _).mul_const rho).mul_const Rs).div_const (2 * eo)
  rw [hder.deriv]
  field_simp

/-- The expression λ²·ln(1 + ts/Rs)/(4π·eo) for the energy per unit length in the coaxial oxide equals λ·V_ox/2. -/
theorem coaxial_oxide_energy_eq_half_charge_times_drop (Rs ts rho eo : ℝ) (hRs : 0 < Rs) (hts : 0 < ts) (hrho : 0 < rho) (heo : 0 < eo) :
    (rho * π * Rs ^ 2) ^ 2 * log (1 + ts / Rs) / (4 * π * eo) = rho * π * Rs ^ 2 * (rho * Rs ^ 2 * log (1 + ts / Rs) / (2 * eo)) / 2 := by
  field_simp
  ring

/-- At fixed radius, doping and permittivities, the derivative of the coaxial pinch-off voltage, relative to flat band, with respect to the oxide thickness ts is −E_R/(1 + ts/Rs). -/
theorem coaxial_pinch_off_slope_in_oxide_thickness (Rs ts rho es eo : ℝ) (hRs : 0 < Rs) (hts : 0 < ts) (hrho : 0 < rho) (hes : 0 < es)
    (heo : 0 < eo) :
    deriv (fun ts ↦ (-rho) * Rs ^ 2 / (4 * es) - rho * Rs ^ 2 * log (1 + ts / Rs) / (2 * eo)) ts = (-(rho * Rs / (2 * eo))) / (1 + ts / Rs) := by
  have hder : HasDerivAt (fun ts ↦ (-rho) * Rs ^ 2 / (4 * es) - rho * Rs ^ 2 * log (1 + ts / Rs) / (2 * eo)) _ ts :=
    ((((((hasDerivAt_id' _).div_const Rs).const_add 1).log (by positivity)).const_mul (rho * Rs ^ 2)).div_const (2 * eo)).const_sub ((-rho) * Rs ^ 2 / (4 * es))
  rw [hder.deriv]
  field_simp

/-- At fixed radius, doping and permittivities, the derivative of the wrong planar pinch-off voltage, relative to flat band, with respect to the oxide thickness ts is −E_R, independent of ts. -/
theorem planar_pinch_off_slope_in_oxide_thickness (Rs ts rho es eo : ℝ) (hRs : 0 < Rs) (hts : 0 < ts) (hrho : 0 < rho) (hes : 0 < es)
    (heo : 0 < eo) :
    deriv (fun ts ↦ (-rho) * Rs ^ 2 / (4 * es) - rho * Rs * ts / (2 * eo)) ts = (-rho) * Rs / (2 * eo) := by
  have hder : HasDerivAt (fun ts ↦ (-rho) * Rs ^ 2 / (4 * es) - rho * Rs * ts / (2 * eo)) _ ts :=
    (((hasDerivAt_id' _).const_mul (rho * Rs)).div_const (2 * eo)).const_sub ((-rho) * Rs ^ 2 / (4 * es))
  rw [hder.deriv]
  ring

end PinchOffOfACylindricalJunctionless
